import Mathlib

/-!
# Classical ideal gas in an external potential: derivatives of the integrands of its density functionals

Identical, non-interacting classical particles of mass m move in an external potential V at temperature T and chemical potential μ. In the theorems, th is the thermal energy kT, Ls is the thermal wavelength Λ = h/√(2πmkT), u is the local value of μ − V, r is the local number density ρ, and s is the ratio ρ/ρ_eq of a trial density to the equilibrium density. The quantities th, Ls, r and s are positive; log is the natural logarithm.

Three expressions are taken as given. The equilibrium grand potential is the volume integral of −kT·exp(u/kT)/Λ³. The intrinsic free energy is the volume integral of kT·ρ·[ln(ρΛ³) − 1]. The grand potential of a trial profile exceeds the equilibrium value by the volume integral of kT·ρ_eq·(s ln s − s + 1). The theorems give ordinary derivatives at one point of space.
-/

open Real

namespace ClassicalIdealGasInAnExternal

/-- Minus the derivative of the grand potential density −kT·exp(u/kT)/Λ³ with respect to u equals exp(u/kT)/Λ³, the density of the barometric law. -/
theorem neg_deriv_grand_potential_density_eq_barometric_density (u th Ls : ℝ) (hth : 0 < th) (hLs : 0 < Ls) :
    -deriv (fun u ↦ (-th) * exp (u / th) / Ls ^ 3) u = exp (u / th) / Ls ^ 3 := by
  have hder : HasDerivAt (fun u ↦ (-th) * exp (u / th) / Ls ^ 3) _ u :=
    (((hasDerivAt_id' _).div_const th).exp.const_mul (-th)).div_const (Ls ^ 3)
  rw [hder.deriv]
  field_simp

/-- The derivative of the ideal-gas free energy density kT·ρ·[ln(ρΛ³) − 1] with respect to the number density ρ (written r) is kT·ln(ρΛ³). -/
theorem deriv_ideal_free_energy_density (th Ls r : ℝ) (hth : 0 < th) (hLs : 0 < Ls) (hr : 0 < r) :
    deriv (fun r ↦ th * r * (log (r * Ls ^ 3) - 1)) r = th * log (r * Ls ^ 3) := by
  have hder : HasDerivAt (fun r ↦ th * r * (log (r * Ls ^ 3) - 1)) _ r :=
    ((hasDerivAt_id' _).const_mul th).fun_mul ((((hasDerivAt_id' _).mul_const (Ls ^ 3)).log (by positivity)).sub_const 1)
  rw [hder.deriv]
  field_simp
  ring

/-- The factor s ln s − s + 1 in the excess of the grand potential over its equilibrium value has the derivative ln s with respect to the density ratio s, for s > 0. -/
theorem deriv_grand_potential_excess_factor_eq_log (s : ℝ) (hs : 0 < s) :
    deriv (fun s ↦ s * log s - s + 1) s = log s := by
  have hder : HasDerivAt (fun s ↦ s * log s - s + 1) _ s :=
    (((hasDerivAt_id' _).fun_mul ((hasDerivAt_id' _).log (by positivity))).fun_sub (hasDerivAt_id' _)).add_const 1
  rw [hder.deriv]
  field_simp
  ring

end ClassicalIdealGasInAnExternal
